import Mathlib

/-!
# Sensitivity of interstitial Ni diffusion in silicon to temperature and mass

A Ni atom in silicon jumps between tetrahedral interstitial sites, at rate w to each of the four nearest ones, all of them free. With a the cubic lattice constant, uncorrelated jumps give the diffusivity D = w a²/8. The rate is taken from classical harmonic transition state theory with the silicon atoms held fixed: w = Kw^(3/2)/(2π Ks √m) · exp(−Eb/th). Here m is the mass of the Ni atom, Kw the isotropic stiffness of a site, Ks each of the two equal transverse stiffnesses at the saddle, Eb the energy barrier, and th the thermal energy k_B T, with T the temperature. The stiffnesses and the barrier do not depend on m or th.
-/

open Real

namespace SensitivityOfInterstitialNiDiffusionIn

/-- The logarithmic derivative of the diffusivity with respect to the thermal energy, d ln D / d ln th, equals the ratio Eb/th of the barrier to the thermal energy. -/
theorem diffusivity_log_derivative_thermal_energy_eq_barrier_ratio (a th Eb m Kw Ks : ℝ) (ha : 0 < a) (hth : 0 < th) (hEb : 0 < Eb) (hm : 0 < m)
    (hKw : 0 < Kw) (hKs : 0 < Ks) :
    th * deriv (fun th ↦ log ((√Kw) ^ 3 / (2 * π * Ks * √m) * exp ((-Eb) / th) * a ^ 2 / 8)) th = Eb / th := by
  have hder : HasDerivAt (fun th ↦ log ((√Kw) ^ 3 / (2 * π * Ks * √m) * exp ((-Eb) / th) * a ^ 2 / 8)) _ th :=
    (((((hasDerivAt_const _ (-Eb)).fun_div (hasDerivAt_id' _) (by positivity)).exp.const_mul ((√Kw) ^ 3 / (2 * π * Ks * √m))).mul_const (a ^ 2)).div_const 8).log (by positivity)
  rw [hder.deriv]
  field_simp
  ring

/-- The logarithmic derivative of the diffusivity with respect to the mass of the Ni atom, d ln D / d ln m, equals −1/2. -/
theorem diffusivity_log_derivative_mass_eq_neg_half (a th Eb m Kw Ks : ℝ) (ha : 0 < a) (hth : 0 < th) (hEb : 0 < Eb) (hm : 0 < m)
    (hKw : 0 < Kw) (hKs : 0 < Ks) :
    m * deriv (fun m ↦ log ((√Kw) ^ 3 / (2 * π * Ks * √m) * exp ((-Eb) / th) * a ^ 2 / 8)) m = (-1) / 2 := by
  have hder : HasDerivAt (fun m ↦ log ((√Kw) ^ 3 / (2 * π * Ks * √m) * exp ((-Eb) / th) * a ^ 2 / 8)) _ m :=
    (((((hasDerivAt_const _ ((√Kw) ^ 3)).fun_div (((hasDerivAt_id' _).sqrt (by positivity)).const_mul (2 * π * Ks)) (by positivity)).mul_const (exp ((-Eb) / th))).mul_const (a ^ 2)).div_const 8).log (by positivity)
  rw [hder.deriv]
  field_simp
  rw [Real.sq_sqrt (by positivity)]
  ring

end SensitivityOfInterstitialNiDiffusionIn
